import Mathlib

/-!
# Decay of a thermal grating under the Cattaneo law

A membrane carries a sinusoidal temperature grating of wavevector k about a uniform base temperature. Energy is conserved without sources or surface losses, and the heat flux follows the Cattaneo law with constant coefficients. The flux is zero at time t = 0.

al is the thermal diffusivity (conductivity divided by volumetric heat capacity), and ta is the relaxation time of the flux. Amplitudes are divided by their initial value. For k > 1/(2√(al·ta)) the grating oscillates with angular frequency W = √(al·k²/ta − 1/(4·ta²)). For smaller k it decays through two exponential modes: g is the slower decay rate, and d is the faster rate minus the slower one, so the faster rate is g + d.
-/

open Real

namespace DecayOfAThermalGratingUnder

/-- At the wavevector k = 1/(2√(al·ta)), the term al·k²/ta equals 1/(4·ta²). -/
theorem crossover_wavevector_balances_dispersion_terms (al ta : ℝ) (hal : 0 < al) (hta : 0 < ta) :
    al / ta * (1 / (2 * √(al * ta))) ^ 2 = 1 / (4 * ta ^ 2) := by
  field_simp
  rw [Real.sq_sqrt (by positivity)]
  ring

/-- The time derivative of the oscillating grating amplitude is −(W² + 1/(4·ta²))/W times the decay factor exp(−t/(2·ta)) times sin(W·t). -/
theorem deriv_oscillating_grating_amplitude (t ta W : ℝ) (ht : 0 < t) (hta : 0 < ta) (hW : 0 < W) :
    deriv (fun t ↦ exp ((-t) / (2 * ta)) * (cos (W * t) + sin (W * t) / (2 * W * ta))) t = (-(W ^ 2 + 1 / (4 * ta ^ 2))) / W * exp ((-t) / (2 * ta)) * sin (W * t) := by
  have hder : HasDerivAt (fun t ↦ exp ((-t) / (2 * ta)) * (cos (W * t) + sin (W * t) / (2 * W * ta))) _ t :=
    ((hasDerivAt_id' _).fun_neg.div_const (2 * ta)).exp.fun_mul (((hasDerivAt_id' _).const_mul W).cos.fun_add (((hasDerivAt_id' _).const_mul W).sin.div_const (2 * W * ta)))
  rw [hder.deriv]
  field_simp
  ring

/-- The time derivative of the two-mode grating amplitude is −g·(g + d)/d times the difference between the slow exponential exp(−g·t) and the fast exponential exp(−(g + d)·t). -/
theorem deriv_two_mode_grating_amplitude (t g d : ℝ) (ht : 0 < t) (hg : 0 < g) (hd : 0 < d) :
    deriv (fun t ↦ ((g + d) * exp ((-g) * t) - g * exp ((-(g + d)) * t)) / d) t = (-g) * (g + d) / d * (exp ((-g) * t) - exp ((-(g + d)) * t)) := by
  have hder : HasDerivAt (fun t ↦ ((g + d) * exp ((-g) * t) - g * exp ((-(g + d)) * t)) / d) _ t :=
    ((((hasDerivAt_id' _).const_mul (-g)).exp.const_mul (g + d)).fun_sub (((hasDerivAt_id' _).const_mul (-(g + d))).exp.const_mul g)).div_const d
  rw [hder.deriv]
  ring

end DecayOfAThermalGratingUnder
